import Mathlib

/-!
# The shape parameter of a density of states: two levels, three levels and a semi-infinite chain

A normalised density of states with zero mean and moments μₘ has shape parameter s = μ₄/μ₂² − μ₃²/μ₂³ − 1.

Two levels, in units of their spacing: weight p lies at −(1−p) and weight 1−p at p; m2p, m3p, m4p are μ₂, μ₃, μ₄.

Three levels: weight p lies at 0 and weight (1−p)/2 at each of ±W. The normalised bond energy at half filling is η = ⟨|E|⟩/√μ₂.

Semi-infinite chain: site energies are zero, the first coupling is b1, all later ones are b2, and sv is s = (b2/b1)². At energy x, the first-site resolvent G obeys 1/G = x − b1²g, where g is the end-site resolvent of the uniform remainder. Taken as given: g = 1/b2 at the upper band edge x = 2·b2, and 1/G = [(2s−1)x + i√(4·b2²−x²)]/(2s) inside the band.
-/

open Real

namespace TheShapeParameterOfADensity

/-- For two levels with weights p and 1−p and non-zero second moment, μ₄/μ₂² − μ₃²/μ₂³ = 1, that is, s = 0. -/
theorem two_level_shape_parameter_eq_zero (p m2p m3p m4p : ℝ) (hp : 0 < p) (hne : m2p ^ 2 ≠ 0) (hne1 : m2p ^ 3 ≠ 0)
    (em2p : m2p = p * (1 - p) ^ 2 + (1 - p) * p ^ 2)
    (em3p : m3p = (-p) * (1 - p) ^ 3 + (1 - p) * p ^ 3)
    (em4p : m4p = p * (1 - p) ^ 4 + (1 - p) * p ^ 4) :
    m4p / m2p ^ 2 - m3p ^ 2 / m2p ^ 3 = 1 := by
  subst em4p em3p em2p
  grind

/-- The symmetric three-level spectrum, with μ₂ = (1−p)W², μ₃ = 0 and μ₄ = (1−p)W⁴, has s = p/(1−p), the ratio of the central weight to the total outer weight. -/
theorem three_level_shape_parameter_eq_weight_ratio (W p : ℝ) (hW : 0 < W) (hp : 0 < p) (hne : ((1 - p) * W ^ 2) ^ 2 ≠ 0) (hne1 : 1 - p ≠ 0) :
    (1 - p) * W ^ 4 / ((1 - p) * W ^ 2) ^ 2 - 1 = p / (1 - p) := by
  field_simp
  ring

/-- The expression (2s−1)²x² + 4s·b1² − x² equals 4s[b1² + (s−1)x²]. Inside the band, with b2² = s·b1², it is the squared modulus of the numerator of 1/G. -/
theorem chain_inverse_resolvent_numerator_modulus_sq (b1 x sv : ℝ) (hb1 : 0 < b1) (hx : 0 < x) (hsv : 0 < sv) :
    (2 * sv - 1) ^ 2 * x ^ 2 + 4 * sv * b1 ^ 2 - x ^ 2 = 4 * sv * (b1 ^ 2 + (sv - 1) * x ^ 2) := by
  ring

/-- The value 2·b2 − b1²/b2 of 1/G at the upper band edge equals (2s−1)·b1²/b2, where s = (b2/b1)². -/
theorem chain_inverse_resolvent_at_upper_band_edge (b1 b2 : ℝ) (hb1 : 0 < b1) (hb2 : 0 < b2) :
    2 * b2 - b1 ^ 2 / b2 = (2 * (b2 / b1) ^ 2 - 1) * b1 ^ 2 / b2 := by
  field_simp

/-- For the symmetric three-level spectrum, with ⟨|E|⟩ = (1−p)W and μ₂ = (1−p)W², the squared normalised bond energy η² equals 1/(1+s), where s = p/(1−p). -/
theorem three_level_eta_sq_eq_inv_one_add_shape_parameter (W p : ℝ) (hW : 0 < W) (hp : 0 < p) (hne : (1 - p) * W ^ 2 ≠ 0)
    (hne1 : 1 + p / (1 - p) ≠ 0) (hne2 : 1 - p ≠ 0) :
    ((1 - p) * W) ^ 2 / ((1 - p) * W ^ 2) = 1 / (1 + p / (1 - p)) := by
  field_simp
  ring

end TheShapeParameterOfADensity
